import Mathlib

/-!
# Holding current of a thyristor with emitter shunts

A thyristor is modelled as an npn and a pnp transistor, each with its base connected to the other's collector. The gains are constant, there is no avalanche multiplication, and current injected by the centre junction does not feed the emitters. The common-base gains are an (npn) and ap (pnp); the common-emitter gains are bn = an/(1 − an) and bp = ap/(1 − ap). Shunts carry the current sn past the npn's emitter junction and sp past the pnp's emitter junction. Ia is the holding current, the anode current at which the centre junction has zero bias. If the only shunt is a resistor between gate and cathode, the holding current is bn·(bp + 1)/(bn·bp − 1) times the resistor current; this factor is called the holding multiple.
-/

open Real

namespace HoldingCurrentOfAThyristorWith

/-- At the anode current Ia = (an·sn + ap·sp)/(an + ap − 1), the emitter currents Ia − sn and Ia − sp, each multiplied by the common-base gain of its transistor, add up to Ia. -/
theorem holding_current_satisfies_zero_bias_balance (an ap sn sp Ia : ℝ) (han : 0 < an) (hap : 0 < ap) (hsn : 0 < sn) (hsp : 0 < sp)
    (hne : an + ap - 1 ≠ 0) (eIa : Ia = (an * sn + ap * sp) / (an + ap - 1)) :
    an * (Ia - sn) + ap * (Ia - sp) = Ia := by
  subst eIa
  field_simp
  ring

/-- The sum of the two common-base gains minus one, written with the common-emitter gains, equals (bn·bp − 1)/((bn + 1)·(bp + 1)). -/
theorem common_base_gain_sum_sub_one_eq_common_emitter_form (bn bp : ℝ) (hbn : 0 < bn) (hbp : 0 < bp) :
    bn / (bn + 1) + bp / (bp + 1) - 1 = (bn * bp - 1) / ((bn + 1) * (bp + 1)) := by
  field_simp
  ring

/-- The derivative of the holding multiple with respect to the npn gain bn, at fixed pnp gain bp, is −(bp + 1)/(bn·bp − 1)². -/
theorem deriv_holding_multiple_wrt_npn_gain (bn bp : ℝ) (hbn : 0 < bn) (hbp : 0 < bp) (hne : bn * bp - 1 ≠ 0)
    (hne1 : (bn * bp - 1) ^ 2 ≠ 0) :
    deriv (fun bn ↦ bn * (bp + 1) / (bn * bp - 1)) bn = (-(bp + 1)) / (bn * bp - 1) ^ 2 := by
  have hder : HasDerivAt (fun bn ↦ bn * (bp + 1) / (bn * bp - 1)) _ bn :=
    ((hasDerivAt_id' _).mul_const (bp + 1)).fun_div (((hasDerivAt_id' _).mul_const bp).sub_const 1) hne
  rw [hder.deriv]
  ring

/-- The derivative of the holding multiple with respect to the pnp gain bp, at fixed npn gain bn, is −bn·(bn + 1)/(bn·bp − 1)². -/
theorem deriv_holding_multiple_wrt_pnp_gain (bn bp : ℝ) (hbn : 0 < bn) (hbp : 0 < bp) (hne : bn * bp - 1 ≠ 0)
    (hne1 : (bn * bp - 1) ^ 2 ≠ 0) :
    deriv (fun bp ↦ bn * (bp + 1) / (bn * bp - 1)) bp = (-bn) * (bn + 1) / (bn * bp - 1) ^ 2 := by
  have hder : HasDerivAt (fun bp ↦ bn * (bp + 1) / (bn * bp - 1)) _ bp :=
    (((hasDerivAt_id' _).add_const 1).const_mul bn).fun_div (((hasDerivAt_id' _).const_mul bn).sub_const 1) hne
  rw [hder.deriv]
  ring

end HoldingCurrentOfAThyristorWith
